import Mathlib

/-!
# Level spacing and the 2p₁/₂ lower component in the enhancement of the electron electric dipole moment

The atomic enhancement of an electron electric dipole moment involves the normalisation and the lower Dirac components of s₁/₂ and p₁/₂ states. Atomic units are used; α is the fine-structure constant.

For one valence electron outside a rigid core, the levels are taken as ε = −1/(2ν²). The symbol nu is the effective quantum number ν = n − δ, with quantum defect δ independent of n, so dε/dν is the semiclassical level spacing.

In the pure Coulomb potential −Z/r, the symbol y is Zr, the radius r in bohr times the nuclear charge. The upper radial function of 2p₁/₂ (r times the radial amplitude) is P = √Z·p(y), where p(y) = y²·exp(−y/2)/(2√6). To lowest order in Zα, the radial Dirac equations give the lower one as Q = (α/2)(dP/dr + P/r), so Q/(αZ√Z) = (dp/dy + p/y)/2.
-/

open Real

namespace LevelSpacingAndThePLower

/-- For ν > 0, the derivative of the level energy −1/(2ν²) with respect to the effective quantum number ν is 1/ν³. -/
theorem level_energy_derivative_eq_inverse_nu_cubed (nu : ℝ) (hnu : 0 < nu) :
    deriv (fun nu ↦ (-1) / (2 * nu ^ 2)) nu = 1 / nu ^ 3 := by
  have hder : HasDerivAt (fun nu ↦ (-1) / (2 * nu ^ 2)) _ nu :=
    (hasDerivAt_const _ (-1)).fun_div (((hasDerivAt_id' _).fun_pow 2).const_mul 2) (by positivity)
  rw [hder.deriv]
  field_simp
  ring

/-- For y > 0 and the scaled 2p₁/₂ upper function p(y) = y²·exp(−y/2)/(2√6), the combination (dp/dy + p/y)/2, which is the lowest-order lower component divided by αZ√Z, equals y(3 − y/2)·exp(−y/2)/(4√6). -/
theorem scaled_lower_component_of_hydrogenic_2p_half (y : ℝ) (hy : 0 < y) :
    (deriv (fun y ↦ y ^ 2 * exp ((-y) / 2) / (2 * √6)) y + y * exp ((-y) / 2) / (2 * √6)) / 2 = y * (3 - y / 2) * exp ((-y) / 2) / (4 * √6) := by
  have hder : HasDerivAt (fun y ↦ y ^ 2 * exp ((-y) / 2) / (2 * √6)) _ y :=
    (((hasDerivAt_id' _).fun_pow 2).fun_mul ((hasDerivAt_id' _).fun_neg.div_const 2).exp).div_const (2 * √6)
  rw [hder.deriv]
  ring

end LevelSpacingAndThePLower
